import Mathlib

/-!
# Beading of a cylinder by surface diffusion: fastest ripple and second harmonic

A free, unstressed cylinder of radius R with isotropic surface energy beads up by surface diffusion: its outward normal velocity is B times the surface Laplacian of the summed principal curvatures. A small cosine ripple of wavenumber k has the linear growth rate sig. A model restricted to a triangular ripple (joined cones) of wavelength lam has the rate sigtri. Both rate formulas are taken as given.

The last three theorems measure lengths in units of R and time t in units of R⁴/B. To second order the radius is 1 + a·cos(xz) − a²/4 + b·cos(2xz), with axial coordinate z and x = kR. Here bdot is db/dt, s1 and s2 are the linear rates at wavenumbers x and 2x, amp is the initial value of a, and bsol is the solution for b at x = 1/√2.
-/

open Real

namespace BeadingOfACylinderBySurface

/-- The growth rate Bk²(1/R² − k²) of a cosine ripple equals (B/R⁴)[1/4 − (k²R² − 1/2)²]. -/
theorem cosine_rate_completed_square (R B k sig : ℝ) (hR : 0 < R) (hB : 0 < B) (hk : 0 < k)
    (esig : sig = B * k ^ 2 * (1 / R ^ 2 - k ^ 2)) :
    sig = B / R ^ 4 * (1 / 4 - (k ^ 2 * R ^ 2 - 1 / 2) ^ 2) := by
  subst esig
  field_simp
  ring

/-- At the wavenumber k = 1/(√2·R), the growth rate of a cosine ripple is B/(4R⁴). -/
theorem cosine_rate_at_fastest_wavenumber (R B : ℝ) (hR : 0 < R) (hB : 0 < B) :
    B * (1 / (√2 * R)) ^ 2 * (1 / R ^ 2 - (1 / (√2 * R)) ^ 2) = B / (4 * R ^ 4) := by
  grind

/-- The growth rate (40B/lam²)(1/R² − 48/lam²) of the triangular ripple equals (B/R⁴)[5/24 − 1920(R²/lam² − 1/96)²]. -/
theorem triangular_rate_completed_square (R B lam sigtri : ℝ) (hR : 0 < R) (hB : 0 < B) (hlam : 0 < lam)
    (esigtri : sigtri = 40 * B / lam ^ 2 * (1 / R ^ 2 - 48 / lam ^ 2)) :
    sigtri = B / R ^ 4 * (5 / 24 - 1920 * (R ^ 2 / lam ^ 2 - 1 / 96) ^ 2) := by
  subst esigtri
  field_simp
  ring

/-- At the wavelength 4√6·R, the growth rate of the triangular ripple is 5B/(24R⁴). -/
theorem triangular_rate_at_fastest_wavelength (R B : ℝ) (hR : 0 < R) (hB : 0 < B) :
    40 * B / (4 * √6 * R) ^ 2 * (1 / R ^ 2 - 48 / (4 * √6 * R) ^ 2) = 5 * B / (24 * R ^ 4) := by
  grind

/-- For positive a, b and x, with s1 = x²(1 − x²) and s2 = 4x²(1 − 4x²), the rate of change bdot = s2·b − (3/2)x²(1 + x²)a² satisfies the balance of the cos(2xz) terms, bdot + s1·a²/2 = s2·b − x²(2 + x²)a² + s1·a². -/
theorem second_harmonic_equation_satisfies_harmonic_balance (a b x s2 bdot s1 : ℝ) (ha : 0 < a) (hb : 0 < b) (hx : 0 < x)
    (es2 : s2 = 4 * x ^ 2 * (1 - 4 * x ^ 2))
    (ebdot : bdot = s2 * b - 3 * x ^ 2 * (1 + x ^ 2) * a ^ 2 / 2)
    (es1 : s1 = x ^ 2 * (1 - x ^ 2)) :
    bdot + s1 * a ^ 2 / 2 = s2 * b - x ^ 2 * (2 + x ^ 2) * a ^ 2 + s1 * a ^ 2 := by
  subst es1 ebdot es2
  ring

/-- For positive a and b, the right-hand side 4x²(1 − 4x²)b − (3/2)x²(1 + x²)a² of the equation for the second harmonic reduces at x = 1/√2 to −2b − (9/8)a². -/
theorem second_harmonic_equation_at_fastest_wavenumber (a b : ℝ) (ha : 0 < a) (hb : 0 < b) :
    4 * (1 / √2) ^ 2 * (1 - 4 * (1 / √2) ^ 2) * b - 3 * (1 / √2) ^ 2 * (1 + (1 / √2) ^ 2) * a ^ 2 / 2 = (-2) * b - 9 * a ^ 2 / 8 := by
  simp
  ring

/-- For positive t and amp, the amplitude b = −(9/20)·amp²·exp(t/2)·(1 − exp(−10t/4)) satisfies db/dt = −2b − (9/8)a², where a² = amp²·exp(t/2). -/
theorem second_harmonic_solution_at_fastest_wavenumber (t amp bsol : ℝ) (ht : 0 < t) (hamp : 0 < amp)
    (ebsol : bsol = (-(9 / 20)) * amp ^ 2 * exp (t / 2) * (1 - exp ((-10) * t / 4))) :
    deriv (fun t ↦ (-(9 / 20)) * amp ^ 2 * exp (t / 2) * (1 - exp ((-10) * t / 4))) t = (-2) * bsol - 9 / 8 * amp ^ 2 * exp (t / 2) := by
  subst ebsol
  have hder : HasDerivAt (fun t ↦ (-(9 / 20)) * amp ^ 2 * exp (t / 2) * (1 - exp ((-10) * t / 4))) _ t :=
    (((hasDerivAt_id' _).div_const 2).exp.const_mul ((-(9 / 20)) * amp ^ 2)).fun_mul ((((hasDerivAt_id' _).const_mul (-10)).div_const 4).exp.const_sub 1)
  rw [hder.deriv]
  ring

end BeadingOfACylinderBySurface
